import Mathlib

/-!
# Closing height of an antiphase domain on stepped Si(001)

A cubic film such as GaP grows on Si(001), and both are taken to have the cubic lattice parameter a. Two antiphase boundaries start at the edges of a terrace and lean towards each other on the {111} planes with normals [1,1,−1] and [1,1,1]. The terrace carries N atomic rows with spacing a/√2, so its width is N·a/√2. Successive layers of one face-centred cubic sublattice are a/2 apart in height, and in each new layer both edges of the domain move inwards by a/(2√2). The surface is tilted by the offcut angle al towards [110], with equally spaced single steps of height a/4. This gives tan al = 1/(2√2·N).
-/

open Real

namespace ClosingHeightOfAnAntiphaseDomain

/-- The height of N layers, N·a/2, equals the terrace width N·a/√2 divided by √2. -/
theorem closing_height_eq_terrace_width_div_sqrt_two (a N : ℝ) (ha : 0 < a) (hN : 0 < N) :
    N * a / 2 = N * a / √2 / √2 := by
  grind

/-- With 1/(2√2·tan al) inserted for the number of rows N, the closing height N·a/2 becomes a/(4√2·tan al). -/
theorem closing_height_from_offcut_angle (a al : ℝ) (ha : 0 < a) (hal : 0 < al) (hne : 2 * √2 * tan al ≠ 0)
    (hne1 : 4 * √2 * tan al ≠ 0) :
    1 / (2 * √2 * tan al) * a / 2 = a / (4 * √2 * tan al) := by
  ring

end ClosingHeightOfAnAntiphaseDomain
